import Mathlib

/-!
# Linearised relative errors of the moment estimators of step height and defect number

Charged defects shift a device's threshold voltage, each adding a step to the magnitude of the shift. For a Poisson number of defects with mean N and exponentially distributed steps of mean height h, the shift has mean Nh and variance 2Nh². The sample mean m and sample variance s² over independent, identically prepared devices give the moment estimators ĥ = s²/(2m) and N̂ = 2m²/s².

In the theorems, mu > 0 and v > 0 are the true mean and variance of the shift, so h = v/(2·mu) and N = 2·mu²/v. The sample values are written m = mu·(1 + t·da) and s² = v·(1 + t·db), where da and db are the relative errors of m and s² at t = 1, and t scales both. An estimator's linearised relative error is its derivative with respect to t at t = 0, divided by its value there.
-/

open Real

namespace LinearisedRelativeErrorsOfTheMoment

/-- The linearised relative error of the step-height estimator ĥ = s²/(2m) is −da + db, the relative error of the sample variance minus that of the sample mean. -/
theorem step_height_estimator_linearised_relative_error (mu v da db : ℝ) (hmu : 0 < mu) (hv : 0 < v) (hne : 2 * mu * (1 + 0 * da) ≠ 0) :
    deriv (fun t ↦ v * (1 + t * db) / (2 * mu * (1 + t * da))) 0 / (v / (2 * mu)) = (-da) + db := by
  have hder : HasDerivAt (fun t ↦ v * (1 + t * db) / (2 * mu * (1 + t * da))) _ 0 :=
    ((((hasDerivAt_id' _).mul_const db).const_add 1).const_mul v).fun_div ((((hasDerivAt_id' _).mul_const da).const_add 1).const_mul (2 * mu)) (by positivity)
  rw [hder.deriv]
  field_simp
  ring

/-- The linearised relative error of the defect-number estimator N̂ = 2m²/s² is 2·da − db, twice the relative error of the sample mean minus the relative error of the sample variance. -/
theorem defect_number_estimator_linearised_relative_error (mu v da db : ℝ) (hmu : 0 < mu) (hv : 0 < v) (hne : v * (1 + 0 * db) ≠ 0) :
    deriv (fun t ↦ 2 * (mu * (1 + t * da)) ^ 2 / (v * (1 + t * db))) 0 / (2 * mu ^ 2 / v) = 2 * da - db := by
  have hder : HasDerivAt (fun t ↦ 2 * (mu * (1 + t * da)) ^ 2 / (v * (1 + t * db))) _ 0 :=
    ((((((hasDerivAt_id' _).mul_const da).const_add 1).const_mul mu).fun_pow 2).const_mul 2).fun_div ((((hasDerivAt_id' _).mul_const db).const_add 1).const_mul v) (by positivity)
  rw [hder.deriv]
  field_simp
  ring

end LinearisedRelativeErrorsOfTheMoment
